import Mathlib

/-!
# Phonon relaxation with momentum-conserving collisions

Phonons with dispersion ω = vq carry heat along z in an isotropic solid with a small temperature slope T′. Normal collisions relax the occupation n with time tN towards a Planck distribution drifting at velocity u along z. Resistive collisions relax n with time tR towards the Planck distribution n₀ at rest.

Here x = ħω/(k_BT), m is the cosine of the angle between wave vector and z axis, and y = u/v. With F = −dn₀/dx, G stands for v·m·x·F·T′/T. The time bb sets the drift through u = −v²·bb·T′/T, tcs is the combined relaxation time, and dev is n − n₀ to first order in T′.

The symbols b1, d1, f1 and g1 are the integrals of tcs/tN, tcs/(tN·tR), tcs/tR and tcs/tR² over x, each with weight x⁴F.
-/

open Real

namespace PhononRelaxationWithMomentumConservingCollisions

/-- The negative derivative of the Planck occupation 1/(eˣ − 1) with respect to the scaled frequency x is eˣ/(eˣ − 1)². -/
theorem neg_deriv_planck_occupation (x : ℝ) (hx : 0 < x) (hne : exp x - 1 ≠ 0) (hne1 : (exp x - 1) ^ 2 ≠ 0) :
    -deriv (fun x ↦ 1 / (exp x - 1)) x = exp x / (exp x - 1) ^ 2 := by
  have hder : HasDerivAt (fun x ↦ 1 / (exp x - 1)) _ x :=
    (hasDerivAt_const _ 1).fun_div ((hasDerivAt_id' _).exp.sub_const 1) hne
  rw [hder.deriv]
  ring

/-- The derivative of the drifting Planck occupation with respect to y = u/v, taken at zero drift, is x·m·eˣ/(eˣ − 1)². -/
theorem deriv_drifting_planck_at_zero_drift (x m : ℝ) (hx : 0 < x) (hne : exp (x - x * m * 0) - 1 ≠ 0) (hne1 : (exp x - 1) ^ 2 ≠ 0) :
    deriv (fun y ↦ 1 / (exp (x - x * m * y) - 1)) 0 = x * m * exp x / (exp x - 1) ^ 2 := by
  have hder : HasDerivAt (fun y ↦ 1 / (exp (x - x * m * y) - 1)) _ 0 :=
    (hasDerivAt_const _ 1).fun_div ((((hasDerivAt_id' _).const_mul (x * m)).const_sub x).exp.sub_const 1) (by positivity)
  rw [hder.deriv]
  ring

/-- For positive G, the deviation dev = −G·tcs·(1 + bb/tN) satisfies the steady Boltzmann equation with normal and resistive relaxation, taken to first order in the temperature slope. -/
theorem deviation_solves_linearised_boltzmann (tN tR bb G tcs dev : ℝ) (htN : 0 < tN) (htR : 0 < tR) (hbb : 0 < bb) (hG : 0 < G)
    (etcs : tcs = 1 / (1 / tN + 1 / tR)) (edev : dev = (-G) * tcs * (1 + bb / tN)) :
    (-(dev + bb * G)) / tN - dev / tR = G := by
  subst edev etcs
  field_simp
  ring

/-- For positive G and dev = −G·tcs·(1 + bb/tN), the occupation differs from the drifting Planck distribution by −G·(tcs − bb·tcs/tR), to first order in the temperature slope. -/
theorem deviation_from_drifting_planck (tN tR bb G tcs dev : ℝ) (htN : 0 < tN) (htR : 0 < tR) (hbb : 0 < bb) (hG : 0 < G)
    (etcs : tcs = 1 / (1 / tN + 1 / tR)) (edev : dev = (-G) * tcs * (1 + bb / tN)) :
    dev + bb * G = (-G) * (tcs - bb * tcs / tR) := by
  subst edev etcs
  field_simp
  ring

/-- For positive b1, d1, f1 and g1, the difference between f1²/g1 + b1²/d1 and (b1 + f1)²/(d1 + g1) equals the square (f1·d1 − b1·g1)² divided by d1·g1·(d1 + g1). -/
theorem lower_bound_difference_eq_square_div (b1 d1 f1 g1 : ℝ) (hb1 : 0 < b1) (hd1 : 0 < d1) (hf1 : 0 < f1) (hg1 : 0 < g1) :
    f1 ^ 2 / g1 + b1 ^ 2 / d1 - (b1 + f1) ^ 2 / (d1 + g1) = (f1 * d1 - b1 * g1) ^ 2 / (d1 * g1 * (d1 + g1)) := by
  field_simp
  ring

end PhononRelaxationWithMomentumConservingCollisions
